import Mathlib

/-!
# Growth and etching of silicon by silicon tetrachloride

A silicon surface is exposed to SiCl₄ at partial pressure P, at fixed temperature and hydrogen partial pressure. Deposition (SiCl₄ + 2H₂ → Si + 4HCl) is taken as first order in P, and etching (SiCl₄ + Si → 2SiCl₂) as second order; HCl and SiCl₂ do not react further with the surface. The surface height changes at the net rate R = aP − bP², positive for growth. Here a and b are the positive rate constants per unit area of deposition and etching, each divided by the number density of atoms in solid silicon. Growth turns into etching at the threshold P₀ = a/b, and x = P/P₀ is the scaled pressure. If etching instead has real order n > 1, the pressure of fastest growth divided by the threshold pressure is exp(−ln n/(n − 1)). In the theorems, log is the natural logarithm.
-/

open Real

namespace GrowthAndEtchingOfSiliconBy

/-- At the threshold pressure P₀ = a/b, the slope dR/dP of the net rate equals −a. -/
theorem net_rate_slope_at_etching_threshold (a b : ℝ) (ha : 0 < a) (hb : 0 < b) :
    deriv (fun P ↦ a * P - b * P ^ 2) (a / b) = -a := by
  have hder : HasDerivAt (fun P ↦ a * P - b * P ^ 2) _ (a / b) :=
    ((hasDerivAt_id' _).const_mul a).fun_sub (((hasDerivAt_id' _).fun_pow 2).const_mul b)
  rw [hder.deriv]
  grind

/-- The net rate aP − bP² equals a²/(4b) minus b times the square of the difference between P and a/(2b). -/
theorem net_rate_completed_square (a b P : ℝ) (ha : 0 < a) (hb : 0 < b) (hP : 0 < P) :
    a * P - b * P ^ 2 = a ^ 2 / (4 * b) - b * (P - a / (2 * b)) ^ 2 := by
  field_simp
  ring

/-- The slope dR/dP of the net rate vanishes at P = a/(2b), half the threshold pressure. -/
theorem net_rate_stationary_at_half_threshold (a b : ℝ) (ha : 0 < a) (hb : 0 < b) :
    deriv (fun P ↦ a * P - b * P ^ 2) (a / (2 * b)) = 0 := by
  have hder : HasDerivAt (fun P ↦ a * P - b * P ^ 2) _ (a / (2 * b)) :=
    ((hasDerivAt_id' _).const_mul a).fun_sub (((hasDerivAt_id' _).fun_pow 2).const_mul b)
  rw [hder.deriv]
  grind

/-- At the pressure P = xa/b, the net rate equals 4Rₘx(1 − x), where Rₘ = a²/(4b). -/
theorem net_rate_in_scaled_pressure (a b x : ℝ) (ha : 0 < a) (hb : 0 < b) (hx : 0 < x) :
    a * (x * a / b) - b * (x * a / b) ^ 2 = 4 * (a ^ 2 / (4 * b)) * x * (1 - x) := by
  field_simp

/-- For n > 0 and n ≠ 1, the derivative of ln n/(n − 1) with respect to the etching order n is (1 − 1/n − ln n)/(n − 1)². -/
theorem deriv_log_order_div_order_sub_one (n : ℝ) (hn : 0 < n) (hne : n - 1 ≠ 0) (hne1 : (n - 1) ^ 2 ≠ 0) :
    deriv (fun n ↦ log n / (n - 1)) n = (1 - 1 / n - log n) / (n - 1) ^ 2 := by
  have hder : HasDerivAt (fun n ↦ log n / (n - 1)) _ n :=
    ((hasDerivAt_id' _).log (by positivity)).fun_div ((hasDerivAt_id' _).sub_const 1) hne
  rw [hder.deriv]
  field_simp

end GrowthAndEtchingOfSiliconBy
